import Mathlib

/-!
# Stresses in a confined metal line under a compliant cap

A metal line fills a trench and has a uniform misfit strain em, its free strain minus that of the surroundings. The metal is homogeneous, isotropic and linearly elastic, and strains are small. Length and width are rigidly held, all contacts are free of shear, and the trench floor is fixed. A cap resists height changes with stiffness kc, so that the vertical stress is −kc times the height strain of the line, measured relative to the surroundings. Tension is positive.

Ey is Young's modulus and nu is Poisson's ratio. The compliance parameter is cs = (1 − nu)/(1 + nu) · Ey/kc. The vertical stress is szs = −Ey·em/(1 − 2nu + cs), and the stress along both length and width is sps = −Ey·em/(1 − nu) · (1 + nu/(1 − 2nu + cs)). These stress formulas are taken as given.
-/

open Real

namespace StressesInAConfinedMetalLine

/-- At Poisson's ratio 1/2, the formula for the vertical stress under the compliant cap gives −3 kc em. -/
theorem vertical_stress_at_poisson_ratio_half (Ey kc em : ℝ) (hEy : 0 < Ey) (hkc : 0 < kc)
    (hne : 1 - 2 * (1 / 2) + (1 - 1 / 2) / (1 + 1 / 2) * Ey / kc ≠ 0) :
    (-Ey) * em / (1 - 2 * (1 / 2) + (1 - 1 / 2) / (1 + 1 / 2) * Ey / kc) = (-3) * kc * em := by
  field_simp
  ring

/-- At Poisson's ratio 1/2, the formula for the in-plane stress under the compliant cap gives −(2 Ey + 3 kc) em. -/
theorem in_plane_stress_at_poisson_ratio_half (Ey kc em : ℝ) (hEy : 0 < Ey) (hkc : 0 < kc)
    (hne : 1 - 2 * (1 / 2) + (1 - 1 / 2) / (1 + 1 / 2) * Ey / kc ≠ 0) :
    (-Ey) * em / (1 - 1 / 2) * (1 + 1 / 2 / (1 - 2 * (1 / 2) + (1 - 1 / 2) / (1 + 1 / 2) * Ey / kc)) = (-(2 * Ey + 3 * kc)) * em := by
  field_simp
  ring

/-- The square of the difference between the in-plane and vertical stresses equals the square of Ey em cs / ((1 − nu)(1 − 2nu + cs)). -/
theorem sq_in_plane_sub_vertical_stress (Ey kc em nu cs sps szs : ℝ) (hEy : 0 < Ey) (hkc : 0 < kc) (hnu : 0 < nu)
    (hne : 1 - nu ≠ 0) (hne1 : 1 - 2 * nu + cs ≠ 0) (hne2 : (1 - nu) * (1 - 2 * nu + cs) ≠ 0)
    (ecs : cs = (1 - nu) / (1 + nu) * Ey / kc)
    (esps : sps = (-Ey) * em / (1 - nu) * (1 + nu / (1 - 2 * nu + cs)))
    (eszs : szs = (-Ey) * em / (1 - 2 * nu + cs)) :
    (sps - szs) ^ 2 = (Ey * em * cs / ((1 - nu) * (1 - 2 * nu + cs))) ^ 2 := by
  subst eszs esps ecs
  grind

end StressesInAConfinedMetalLine
